import Mathlib

/-!
# Response of photodeposition to light and vapour supply

Vapour molecules adsorb on a window under steady ultraviolet light. An adsorption site is either empty or occupied by one molecule, which leaves the occupied state by evaporating or by being photolysed. Molecules landing on an occupied site are reflected. Each photolysis event fixes one molecule as deposit, which offers a new empty site of the same kind.

The constant, positive rates are a for the filling of an empty site (proportional to the vapour flux), d for the evaporation of an adsorbed molecule, and k for its photolysis (proportional to the photon flux). In the steady state the site is occupied with probability a/(a + d + k), and the deposition rate per site is a·k/(a + d + k). The function log is the natural logarithm.
-/

open Real

namespace ResponseOfPhotodepositionToLightAnd

/-- The logarithmic derivative ∂ ln r/∂ ln k of the steady deposition rate per site r = a·k/(a + d + k), with a and d held fixed, equals 1/(1 + k/(a + d)). -/
theorem relative_response_of_deposition_rate_to_photolysis_rate (a d k : ℝ) (ha : 0 < a) (hd : 0 < d) (hk : 0 < k) :
    k * deriv (fun k ↦ log (a * k / (a + d + k))) k = 1 / (1 + k / (a + d)) := by
  have hder : HasDerivAt (fun k ↦ log (a * k / (a + d + k))) _ k :=
    (((hasDerivAt_id' _).const_mul a).fun_div ((hasDerivAt_id' _).const_add (a + d)) (by positivity)).log (by positivity)
  rw [hder.deriv]
  field_simp
  ring

/-- The logarithmic derivative ∂ ln r/∂ ln a of the steady deposition rate per site r = a·k/(a + d + k), with d and k held fixed, equals one minus the steady occupation probability a/(a + d + k). -/
theorem relative_response_of_deposition_rate_to_filling_rate (a d k : ℝ) (ha : 0 < a) (hd : 0 < d) (hk : 0 < k) :
    a * deriv (fun a ↦ log (a * k / (a + d + k))) a = 1 - a / (a + d + k) := by
  have hder : HasDerivAt (fun a ↦ log (a * k / (a + d + k))) _ a :=
    (((hasDerivAt_id' _).mul_const k).fun_div (((hasDerivAt_id' _).add_const d).add_const k) (by positivity)).log (by positivity)
  rw [hder.deriv]
  field_simp

end ResponseOfPhotodepositionToLightAnd
